import Mathlib

/-!
# Electron loss from a negative ion leaving a metal surface

A particle leaves a metal surface along the normal at constant speed v. One orbital, occupied with probability nn, exchanges electrons with metal states of occupation f at its energy. Golden-rule transfer is assumed, with level half-width Δ₀·exp(−g·z) at distance z. With K(z) = kap·exp(−g·z) and kap = 2Δ₀/(ħ·g·v), the transfer rate is −v·dK/dz. The particle starts at distance zs with occupation probability n0.

The image force lowers the affinity level by b/z. This level crosses the Fermi level at distance b/w, where w is the work function minus the electron affinity. The metal states it faces are filled before the crossing and empty beyond it. An ion present at the crossing survives with probability P, where ln P = −kap·exp(−g·b/w). With y = g·b/w, the slope −d(ln P)/dw is (kap/(g·b))·y²·exp(−y).
-/

open Real

namespace ElectronLossFromANegativeIon

/-- The filling term f·(1 − nn) minus the loss term (1 − f)·nn equals the difference f − nn between the occupations of the metal states and the orbital. -/
theorem filling_minus_loss_eq_occupation_difference (nn f : ℝ) (hnn : 0 < nn) (hf : 0 < f) :
    f * (1 - nn) - (1 - f) * nn = f - nn := by
  ring

/-- The occupation probability n(z) = 1 − (1 − n0)·exp(K(z) − K(zs)) satisfies dn/dz = (dK/dz)·(n − 1), the rate equation for an orbital facing filled metal states. -/
theorem occupation_solves_rate_equation_facing_filled_states (z zs g kap n0 : ℝ) (hz : 0 < z) (hzs : 0 < zs) (hg : 0 < g) (hkap : 0 < kap)
    (hn0 : 0 < n0) :
    deriv (fun z ↦ 1 - (1 - n0) * exp (kap * exp ((-g) * z) - kap * exp ((-g) * zs))) z = deriv (fun z ↦ kap * exp ((-g) * z)) z * ((-(1 - n0)) * exp (kap * exp ((-g) * z) - kap * exp ((-g) * zs))) := by
  have hder1 : HasDerivAt (fun z ↦ 1 - (1 - n0) * exp (kap * exp ((-g) * z) - kap * exp ((-g) * zs))) _ z :=
    (((((hasDerivAt_id' _).const_mul (-g)).exp.const_mul kap).sub_const (kap * exp ((-g) * zs))).exp.const_mul (1 - n0)).const_sub 1
  have hder2 : HasDerivAt (fun z ↦ kap * exp ((-g) * z)) _ z :=
    ((hasDerivAt_id' _).const_mul (-g)).exp.const_mul kap
  rw [hder1.deriv, hder2.deriv]
  ring

/-- The derivative of ln P with respect to w, the work function minus the electron affinity, is −kap·exp(−g·b/w)·g·b/w². -/
theorem deriv_log_survival_probability (g kap b w : ℝ) (hg : 0 < g) (hkap : 0 < kap) (hb : 0 < b) (hw : 0 < w) :
    deriv (fun w ↦ (-kap) * exp ((-g) * b / w)) w = (-kap) * exp ((-g) * b / w) * g * b / w ^ 2 := by
  have hder : HasDerivAt (fun w ↦ (-kap) * exp ((-g) * b / w)) _ w :=
    ((hasDerivAt_const _ ((-g) * b)).fun_div (hasDerivAt_id' _) (by positivity)).exp.const_mul (-kap)
  rw [hder.deriv]
  ring

/-- The factor y²·exp(−y) in the slope of ln P has the derivative y·(2 − y)·exp(−y) with respect to y. -/
theorem deriv_slope_factor (y : ℝ) (hy : 0 < y) :
    deriv (fun y ↦ y ^ 2 * exp (-y)) y = y * (2 - y) * exp (-y) := by
  have hder : HasDerivAt (fun y ↦ y ^ 2 * exp (-y)) _ y :=
    ((hasDerivAt_id' _).fun_pow 2).fun_mul (hasDerivAt_id' _).fun_neg.exp
  rw [hder.deriv]
  ring

end ElectronLossFromANegativeIon
